import Mathlib

/-!
# Electronic heat transport: occupations and transport integrals

Independent electrons in a conductor carry charge and heat. Elastic collisions move them between states of equal energy, and a jump succeeds only if the target state is empty. na and nb are the occupations of two such states.

en is the electron energy E, m1 the electrochemical potential μ, th the thermal energy k_BT, and fe the Fermi function at en.

The weight w(E) is the transport function Σ(E) times −∂f/∂E, where f is the Fermi function. k0, k1 and k2 are the integrals of w(E)(E − μ)ⁿ over E for n = 0, 1, 2, all taken as positive. c1 is a constant energy, measured from μ.

x is the reduced energy (E − μ)/k_BT, and gx is the thermal weight 1/(4 cosh²(x/2)), which equals k_BT·(−∂f/∂E).
-/

open Real

namespace ElectronicHeatTransportOccupationsAndTransport

/-- The forward jump term minus the backward one, each with its factor for an empty target state, equals the difference of the two occupations. -/
theorem pauli_blocking_cancels_in_net_flow (na nb : ℝ) (hna : 0 < na) (hnb : 0 < nb) :
    na * (1 - nb) - nb * (1 - na) = na - nb := by
  ring

/-- For the Fermi function f, the product f(1 − f) equals k_BT times the negative derivative of f with respect to the electron energy. -/
theorem fermi_occupation_variance_eq_thermal_energy_mul_neg_slope (th en m1 fe : ℝ) (hth : 0 < th) (hen : 0 < en) (hm1 : 0 < m1)
    (efe : fe = 1 / (exp ((en - m1) / th) + 1)) :
    fe * (1 - fe) = (-th) * deriv (fun en ↦ 1 / (exp ((en - m1) / th) + 1)) en := by
  subst efe
  have hder : HasDerivAt (fun en ↦ 1 / (exp ((en - m1) / th) + 1)) _ en :=
    (hasDerivAt_const _ 1).fun_div ((((hasDerivAt_id' _).sub_const m1).div_const th).exp.add_const 1) (by positivity)
  rw [hder.deriv]
  field_simp
  ring

/-- The second moment of the weight w about the energy μ + c1, written out in k0, k1 and k2, equals k2 − k1²/k0 plus k0 times the square of c1 − k1/k0. -/
theorem shifted_second_moment_eq_minimum_add_square (c1 k0 k1 k2 : ℝ) (hk0 : 0 < k0) (hk1 : 0 < k1) (hk2 : 0 < k2) :
    k2 - 2 * c1 * k1 + c1 ^ 2 * k0 = k2 - k1 ^ 2 / k0 + k0 * (c1 - k1 / k0) ^ 2 := by
  field_simp
  ring

/-- The derivative of the thermal weight with respect to the reduced energy x, divided by the weight itself, is −tanh(x/2). -/
theorem thermal_weight_log_slope_eq_neg_tanh (x gx : ℝ) (egx : gx = 1 / (4 * (cosh (x / 2)) ^ 2)) :
    deriv (fun x ↦ 1 / (4 * (cosh (x / 2)) ^ 2)) x / gx = -tanh (x / 2) := by
  subst egx
  have hder : HasDerivAt (fun x ↦ 1 / (4 * (cosh (x / 2)) ^ 2)) _ x :=
    (hasDerivAt_const _ 1).fun_div ((((hasDerivAt_id' _).div_const 2).cosh.fun_pow 2).const_mul 4) (by positivity)
  rw [hder.deriv]
  simp only [Real.sinh_eq, Real.cosh_eq, Real.tanh_eq_sinh_div_cosh]
  field_simp
  ring

end ElectronicHeatTransportOccupationsAndTransport
